import Mathlib

/-!
# Modulation bandwidth of a semiconductor laser with gain compression

A single-mode semiconductor laser is described by rate equations for the carrier density and the photon density S. The gain is divided by 1 + εS, spontaneous emission into the mode is neglected, and the carrier lifetime is taken as infinite.

The photon lifetime is tp. The compression time is tc = ε/(v_g·a), with group velocity v_g and differential gain a. The dimensionless photon density εS at the largest 3 dB modulation bandwidth is sopt.

At a general value s of εS, the angular resonance frequency ω_R obeys ω_R² = s/((1 + s)·tp·tc). The largest 3 dB bandwidth, as an ordinary frequency, is 1/(√2·π·(tp + tc)), and it is reached where (tp + tc)²·ω_R² = 2. These relations are premises from the laser model.
-/

open Real

namespace ModulationBandwidthOfASemiconductorLaser

/-- At the photon density given by εS = 2·tp·tc/(tp² + tc²), the squared angular resonance frequency times (tp + tc)² equals 2. -/
theorem scaled_resonance_frequency_sq_eq_two_at_sopt (tp tc sopt : ℝ) (htp : 0 < tp) (htc : 0 < tc)
    (esopt : sopt = 2 * tp * tc / (tp ^ 2 + tc ^ 2)) :
    sopt / (1 + sopt) * (tp + tc) ^ 2 / (tp * tc) = 2 := by
  subst esopt
  field_simp
  ring

/-- The derivative of 1/(tp + tc) with respect to the compression time tc, at tc = 0, is −1/tp². -/
theorem deriv_inverse_total_time_at_zero_compression (tp : ℝ) (htp : 0 < tp) (hne : tp + 0 ≠ 0) :
    deriv (fun tc ↦ 1 / (tp + tc)) 0 = (-1) / tp ^ 2 := by
  have hder : HasDerivAt (fun tc ↦ 1 / (tp + tc)) _ 0 :=
    (hasDerivAt_const _ 1).fun_div ((hasDerivAt_id' _).const_add tp) (by positivity)
  rw [hder.deriv]
  ring

end ModulationBandwidthOfASemiconductorLaser
